import Mathlib

/-!
# Luminescence and absorption in a quantum well

Carriers in a quantum well share one temperature T, and their quasi-Fermi levels are separated by qV. A transition of energy E joins a valence state to a conduction state, both with Fermi occupations. Spontaneous emission is taken as proportional to f_c(1 − f_v) and net absorption to f_v − f_c, where f_c = 1/(1 + exp xc) and f_v = 1/(1 + exp xv) are the occupations of the conduction and valence state. Here xc and xv are the energies of these states, each measured from its own quasi-Fermi level and divided by kT, so that xc − xv = (E − qV)/kT.

The second theorem concerns two lines at E₀ + σ and E₀ − σ that absorb equally. Their emission is weighted by the Boltzmann factor exp(−E/kT), and x = σ/kT.
-/

open Real

namespace LuminescenceAndAbsorptionInAQuantum

/-- For two states above their respective quasi-Fermi levels and with nonzero net absorption, the ratio of the emission factor f_c(1 − f_v) to the net absorption factor f_v − f_c is 1/(exp((E − qV)/kT) − 1). -/
theorem emission_to_net_absorption_occupation_ratio (xc xv : ℝ) (hxc : 0 < xc) (hxv : 0 < xv) (hne : 1 / (1 + exp xv) - 1 / (1 + exp xc) ≠ 0)
    (hne1 : exp (xc - xv) - 1 ≠ 0) :
    1 / (1 + exp xc) * (1 - 1 / (1 + exp xv)) / (1 / (1 + exp xv) - 1 / (1 + exp xc)) = 1 / (exp (xc - xv) - 1) := by
  simp only [Real.exp_add, Real.exp_sub, Real.exp_neg]
  field_simp
  ring

/-- The mean emission energy of the two lines, measured from E₀ in units of σ, is −tanh(σ/kT). -/
theorem two_line_emission_mean_shift (x : ℝ) (hx : 0 < x) :
    (exp (-x) - exp x) / (exp x + exp (-x)) = -tanh x := by
  simp only [Real.sinh_eq, Real.cosh_eq, Real.tanh_eq_sinh_div_cosh]
  field_simp
  ring

end LuminescenceAndAbsorptionInAQuantum
